import Mathlib

/-!
# Forms of the ambipolar diffusion coefficient

Singly charged positive ions and one negative species (ions in an ion-ion afterglow, or electrons) drift and diffuse through a gas at rest between two plates. Temperatures are uniform and constant, inertia is neglected, the plasma is quasineutral, and no net current flows. Both species then diffuse with one coefficient, D = (μ₊D₋ + μ₋D₊)/(μ₊ + μ₋), where μ± are the mobilities and D± the free diffusion coefficients. The theorems rewrite this expression algebraically.

Units are such that the elementary charge and Boltzmann's constant equal 1. The symbols ua, Ta and ga are the mobility, temperature and friction coefficient (friction force per particle divided by mean velocity) of the positive ions; ub, Tb and gb are those of the negative species. All are positive. The mobilities are ua = 1/ga and ub = 1/gb, and the Einstein relation gives D₊ = ua·Ta = Ta/ga and D₋ = ub·Tb = Tb/gb.
-/

open Real

namespace FormsOfTheAmbipolarDiffusionCoefficient

/-- With the Einstein relation for both species, the ambipolar diffusion coefficient equals the sum of the two temperatures divided by the sum of the two inverse mobilities. -/
theorem ambipolar_coefficient_eq_temperature_sum_div_inverse_mobility_sum (ua ub Ta Tb : ℝ) (hua : 0 < ua) (hub : 0 < ub) (hTa : 0 < Ta) (hTb : 0 < Tb) :
    (ua * (ub * Tb) + ub * (ua * Ta)) / (ua + ub) = (Ta + Tb) / (1 / ua + 1 / ub) := by
  field_simp
  ring

/-- With the mobilities and free diffusion coefficients written through the friction coefficients, the ambipolar diffusion coefficient equals the sum of the two temperatures divided by the sum of the two friction coefficients. -/
theorem ambipolar_coefficient_eq_temperature_sum_div_friction_sum (Ta Tb ga gb : ℝ) (hTa : 0 < Ta) (hTb : 0 < Tb) (hga : 0 < ga) (hgb : 0 < gb) :
    (1 / ga * (Tb / gb) + 1 / gb * (Ta / ga)) / (1 / ga + 1 / gb) = (Ta + Tb) / (ga + gb) := by
  field_simp
  ring

end FormsOfTheAmbipolarDiffusionCoefficient
